import Mathlib

/-!
# Charge relaxation in a carbon-doped buffer under a substrate bias step

A grounded two-dimensional electron gas, assumed to stay conducting, lies on an undoped insulator (thickness du), an ohmic carbon-doped layer (thickness dc, conductivity sg) and a blocking insulator (thickness db), above a conducting substrate. All layers have permittivity ep; Ls = du+db and Ds = du+db+dc. At time t = 0 the substrate is stepped to potential −U. The carbon-doped layer's faces block current and collect charges −Qt (upper) and +Qt (lower) per unit area, initially zero. ECt is that layer's field and Eut the field in either insulator, both measured from the unbiased state, positive toward the substrate. With the time constant taus = ep·Ds/(sg·Ls), these expressions are checked against the governing equations:

Qt = (ep·U/Ls)(1 − exp(−t/taus)),
ECt = (U/Ds)exp(−t/taus),
Eut = (U/Ls)(1 − (dc/Ds)exp(−t/taus)).

The initial and relaxed capacitances per unit area between substrate and electron gas are ep/Ds and ep/Ls.
-/

open Real

namespace ChargeRelaxationInACarbonDoped

/-- For t > 0 the given fields and charge satisfy Gauss's law at a face of the carbon-doped layer: the permittivity times the field difference Eut − ECt equals Qt. -/
theorem fields_satisfy_gauss_law_at_face (du dc db ep sg U t Ds Ls taus ECt Eut Qt : ℝ) (hdu : 0 < du) (hdc : 0 < dc)
    (hdb : 0 < db) (hep : 0 < ep) (hsg : 0 < sg) (hU : 0 < U) (ht : 0 < t)
    (eDs : Ds = du + db + dc) (eLs : Ls = du + db) (etaus : taus = ep * Ds / (sg * Ls))
    (eECt : ECt = U / Ds * exp ((-t) / taus))
    (eEut : Eut = U / Ls * (1 - dc / Ds * exp ((-t) / taus)))
    (eQt : Qt = ep * U / Ls * (1 - exp ((-t) / taus))) :
    ep * (Eut - ECt) = Qt := by
  subst eQt eEut eECt etaus eLs eDs
  field_simp
  ring

/-- For t > 0 the voltage drop Eut·Ls across the two insulators and the drop ECt·dc across the carbon-doped layer add up to the bias U. -/
theorem voltage_drops_sum_to_bias (du dc db ep sg U t Ds Ls taus ECt Eut : ℝ) (hdu : 0 < du) (hdc : 0 < dc) (hdb : 0 < db)
    (hep : 0 < ep) (hsg : 0 < sg) (hU : 0 < U) (ht : 0 < t) (eDs : Ds = du + db + dc)
    (eLs : Ls = du + db) (etaus : taus = ep * Ds / (sg * Ls))
    (eECt : ECt = U / Ds * exp ((-t) / taus))
    (eEut : Eut = U / Ls * (1 - dc / Ds * exp ((-t) / taus))) :
    Eut * Ls + ECt * dc = U := by
  subst eEut eECt etaus eLs eDs
  field_simp
  ring

/-- For t > 0 the time derivative of the given face charge equals the ohmic current density sg·ECt in the carbon-doped layer. -/
theorem face_charge_rate_eq_ohmic_current (du dc db ep sg U t Ds Ls taus ECt : ℝ) (hdu : 0 < du) (hdc : 0 < dc) (hdb : 0 < db)
    (hep : 0 < ep) (hsg : 0 < sg) (hU : 0 < U) (ht : 0 < t) (eDs : Ds = du + db + dc)
    (eLs : Ls = du + db) (etaus : taus = ep * Ds / (sg * Ls))
    (eECt : ECt = U / Ds * exp ((-t) / taus)) :
    deriv (fun t ↦ ep * U / (du + db) * (1 - exp ((-t) / (ep * (du + db + dc) / (sg * (du + db)))))) t = sg * ECt := by
  subst eECt etaus eLs eDs
  have hder : HasDerivAt (fun t ↦ ep * U / (du + db) * (1 - exp ((-t) / (ep * (du + db + dc) / (sg * (du + db)))))) _ t :=
    (((hasDerivAt_id' _).fun_neg.div_const (ep * (du + db + dc) / (sg * (du + db)))).exp.const_sub 1).const_mul (ep * U / (du + db))
  rw [hder.deriv]
  field_simp

/-- For t > 0 the given face charge satisfies the relaxation equation dQt/dt = sg·U/Ds − Qt/taus. -/
theorem face_charge_satisfies_relaxation_equation (du dc db ep sg U t Ds Ls taus Qt : ℝ) (hdu : 0 < du) (hdc : 0 < dc) (hdb : 0 < db)
    (hep : 0 < ep) (hsg : 0 < sg) (hU : 0 < U) (ht : 0 < t) (eDs : Ds = du + db + dc)
    (eLs : Ls = du + db) (etaus : taus = ep * Ds / (sg * Ls))
    (eQt : Qt = ep * U / Ls * (1 - exp ((-t) / taus))) :
    deriv (fun t ↦ ep * U / (du + db) * (1 - exp ((-t) / (ep * (du + db + dc) / (sg * (du + db)))))) t = sg * U / Ds - Qt / taus := by
  subst eQt etaus eLs eDs
  have hder : HasDerivAt (fun t ↦ ep * U / (du + db) * (1 - exp ((-t) / (ep * (du + db + dc) / (sg * (du + db)))))) _ t :=
    (((hasDerivAt_id' _).fun_neg.div_const (ep * (du + db + dc) / (sg * (du + db)))).exp.const_sub 1).const_mul (ep * U / (du + db))
  rw [hder.deriv]
  field_simp
  ring

/-- The expression sg·(U/Ds)²·dc·taus/2 for the Joule heat per unit area equals half of (ep/Ls − ep/Ds)·U², the expression for the work per unit area done by the supply during the relaxation. -/
theorem joule_heat_eq_half_supply_work (du dc db ep sg U Ds Ls taus : ℝ) (hdu : 0 < du) (hdc : 0 < dc) (hdb : 0 < db)
    (hep : 0 < ep) (hsg : 0 < sg) (hU : 0 < U) (eDs : Ds = du + db + dc) (eLs : Ls = du + db)
    (etaus : taus = ep * Ds / (sg * Ls)) :
    sg * (U / Ds) ^ 2 * dc * taus / 2 = (ep / Ls - ep / Ds) * U ^ 2 / 2 := by
  subst etaus eLs eDs
  field_simp
  ring

end ChargeRelaxationInACarbonDoped
